import Mathlib

/-!
# Vibrational relaxation of harmonic oscillators: moment and generating-function identities

H₂ molecules, modelled as harmonic oscillators, gain and lose single vibrational quanta in collisions with H atoms at temperature T. The rate coefficient times H-atom density is kap·v from level v to v−1 and kap·q·v back; kap is its value for 1→0, and q = exp(−ħω/k_BT). Where p0–p3 appear, they are the populations of levels 0–3, and higher levels are empty at that instant. d0–d4 are the time derivatives of the populations of levels 0–4; c3 replaces d3 when level 3 is the top level. norm is the sum of the populations, mean the sum of level number times population, g the generating function at z. At time t, sd = exp(−kap(1−q)t) and y = (1−sd)/(1−q·sd). The characteristic reaching z at t starts at z0, whose denominator is den. Geometric populations have ratio p initially and r at t.
-/

open Real

namespace VibrationalRelaxationOfHarmonicOscillatorsMoment

/-- With levels 0 to 3 occupied and steps up to level 4 allowed, the populations' time derivatives weighted by level number add up to kap·(q·(mean + norm) − mean). -/
theorem quanta_rate_closes_for_four_occupied_levels (kap q p0 p1 p2 p3 d1 d2 d3 d4 mean norm : ℝ) (hkap : 0 < kap) (hq : 0 < q)
    (hp0 : 0 < p0) (hp1 : 0 < p1) (hp2 : 0 < p2) (hp3 : 0 < p3)
    (ed1 : d1 = kap * (2 * p2 - p1) + kap * q * (p0 - 2 * p1))
    (ed2 : d2 = kap * (3 * p3 - 2 * p2) + kap * q * (2 * p1 - 3 * p2))
    (ed3 : d3 = (-kap) * 3 * p3 + kap * q * (3 * p2 - 4 * p3)) (ed4 : d4 = kap * q * 4 * p3)
    (emean : mean = p1 + 2 * p2 + 3 * p3) (enorm : norm = p0 + p1 + p2 + p3) :
    d1 + 2 * d2 + 3 * d3 + 4 * d4 = kap * (q * (mean + norm) - mean) := by
  subst enorm emean ed4 ed3 ed2 ed1
  ring

/-- With levels 0 to 3 occupied, the populations' time derivatives weighted by powers of z add up to kap·(1 − z)·((1 − q·z)·∂g/∂z − q·g). -/
theorem generating_function_equation_for_four_occupied_levels (z kap q p0 p1 p2 p3 d0 d1 d2 d3 d4 g : ℝ) (hz : 0 < z) (hkap : 0 < kap) (hq : 0 < q)
    (hp0 : 0 < p0) (hp1 : 0 < p1) (hp2 : 0 < p2) (hp3 : 0 < p3)
    (ed0 : d0 = kap * p1 - kap * q * p0)
    (ed1 : d1 = kap * (2 * p2 - p1) + kap * q * (p0 - 2 * p1))
    (ed2 : d2 = kap * (3 * p3 - 2 * p2) + kap * q * (2 * p1 - 3 * p2))
    (ed3 : d3 = (-kap) * 3 * p3 + kap * q * (3 * p2 - 4 * p3)) (ed4 : d4 = kap * q * 4 * p3)
    (eg : g = p0 + p1 * z + p2 * z ^ 2 + p3 * z ^ 3) :
    d0 + d1 * z + d2 * z ^ 2 + d3 * z ^ 3 + d4 * z ^ 4 = kap * (1 - z) * ((1 - q * z) * deriv (fun z ↦ p0 + p1 * z + p2 * z ^ 2 + p3 * z ^ 3) z - q * g) := by
  subst eg ed4 ed3 ed2 ed1 ed0
  have hder : HasDerivAt (fun z ↦ p0 + p1 * z + p2 * z ^ 2 + p3 * z ^ 3) _ z :=
    ((((hasDerivAt_id' _).const_mul p1).const_add p0).fun_add (((hasDerivAt_id' _).fun_pow 2).const_mul p2)).fun_add (((hasDerivAt_id' _).fun_pow 3).const_mul p3)
  rw [hder.deriv]
  ring

/-- The factor 3 + y⁴ − 4y, which appears in the difference of ground-level populations between a start with 3/4 of the molecules in level 0 and 1/4 in level 4 and a start with all in level 1, equals (1 − y)²·(y² + 2y + 3). -/
theorem ground_population_difference_factorization (y : ℝ) (hy : 0 < y) :
    3 + y ^ 4 - 4 * y = (1 - y) ^ 2 * (y ^ 2 + 2 * y + 3) := by
  ring

/-- For initial geometric populations with ratio p, the generating-function expression (1 − q)/den · (1 − p)/(1 − p·z0) equals (1 − r)/(1 − r·z), the generating function of geometric populations with ratio r. The denominators den, 1 − p·z0, 1 − r·z and that of r are assumed nonzero. -/
theorem geometric_generating_function_keeps_its_form (z t kap q p sd den r z0 : ℝ) (hz : 0 < z) (ht : 0 < t) (hkap : 0 < kap) (hq : 0 < q)
    (hp : 0 < p) (hne : 1 - p + sd * (p - q) ≠ 0) (hne1 : den ≠ 0) (hne2 : 1 - p * z0 ≠ 0)
    (hne3 : 1 - r * z ≠ 0) (esd : sd = exp ((-kap) * (1 - q) * t))
    (eden : den = 1 - q * z - q * sd * (1 - z))
    (er : r = (q * (1 - p) + sd * (p - q)) / (1 - p + sd * (p - q)))
    (ez0 : z0 = (1 - q * z - sd * (1 - z)) / den) :
    (1 - q) / den * (1 - p) / (1 - p * z0) = (1 - r) / (1 - r * z) := by
  subst ez0 er eden esd
  grind

/-- When level 3 is the top level, the populations' time derivatives weighted by level number add up to kap·(q·(mean + norm) − mean) − 4·kap·q·p3. -/
theorem quanta_rate_with_top_level_three (kap q p0 p1 p2 p3 c3 d1 d2 mean norm : ℝ) (hkap : 0 < kap) (hq : 0 < q) (hp0 : 0 < p0)
    (hp1 : 0 < p1) (hp2 : 0 < p2) (hp3 : 0 < p3)
    (ec3 : c3 = (-kap) * 3 * p3 + kap * q * 3 * p2)
    (ed1 : d1 = kap * (2 * p2 - p1) + kap * q * (p0 - 2 * p1))
    (ed2 : d2 = kap * (3 * p3 - 2 * p2) + kap * q * (2 * p1 - 3 * p2))
    (emean : mean = p1 + 2 * p2 + 3 * p3) (enorm : norm = p0 + p1 + p2 + p3) :
    d1 + 2 * d2 + 3 * c3 = kap * (q * (mean + norm) - mean) - kap * q * 4 * p3 := by
  subst enorm emean ed2 ed1 ec3
  ring

end VibrationalRelaxationOfHarmonicOscillatorsMoment
